import Mathlib

/-!
# Axial stress, displacement and strain in a piezoelectric layer

A layer of a coherent c-plane AlN/GaN superlattice is modelled as a linear piezoelectric without shear. Its in-plane strain et is equal along x and y; zs is its axial strain, along c. Tsp is the axial stress; fld and Dsp are the axial electric field and displacement. The constants are the spontaneous polarisation Psp, the piezoelectric constants x31 = e₃₁ and x33 = e₃₃, the absolute clamped permittivity ep, and the fixed-field stiffnesses c11s = C₁₁ + C₁₂, c13 = C₁₃ and c33 = C₃₃.

The electric enthalpy density is taken as
H = c11s·et² + 2·c13·et·zs + c33·zs²/2 − (Psp + 2·x31·et + x33·zs)·fld − ep·fld²/2,
with Tsp = ∂H/∂zs and Dsp = −∂H/∂fld. Eliminating fld gives
zs = [Tsp − 2(c13 + x31·x33/ep)·et + x33·(Dsp − Psp)/ep]/(c33 + x33²/ep).
-/

open Real

namespace AxialStressDisplacementAndStrainIn

/-- For positive constants, strains and field, the derivative of the electric enthalpy density with respect to the axial strain, which is the axial stress, equals 2·c13·et + c33·zs − x33·fld. -/
theorem axial_stress_from_enthalpy (c11s c13 c33 x31 x33 ep Psp et zs fld : ℝ) (hc11s : 0 < c11s) (hc13 : 0 < c13)
    (hc33 : 0 < c33) (hx31 : 0 < x31) (hx33 : 0 < x33) (hep : 0 < ep) (hPsp : 0 < Psp)
    (het : 0 < et) (hzs : 0 < zs) (hfld : 0 < fld) :
    deriv (fun zs ↦ c11s * et ^ 2 + 2 * c13 * et * zs + c33 * zs ^ 2 / 2 - (Psp + 2 * x31 * et + x33 * zs) * fld - ep * fld ^ 2 / 2) zs = 2 * c13 * et + c33 * zs - x33 * fld := by
  have hder : HasDerivAt (fun zs ↦ c11s * et ^ 2 + 2 * c13 * et * zs + c33 * zs ^ 2 / 2 - (Psp + 2 * x31 * et + x33 * zs) * fld - ep * fld ^ 2 / 2) _ zs :=
    (((((hasDerivAt_id' _).const_mul (2 * c13 * et)).const_add (c11s * et ^ 2)).fun_add ((((hasDerivAt_id' _).fun_pow 2).const_mul c33).div_const 2)).fun_sub ((((hasDerivAt_id' _).const_mul x33).const_add (Psp + 2 * x31 * et)).mul_const fld)).sub_const (ep * fld ^ 2 / 2)
  rw [hder.deriv]
  ring

/-- For positive constants, strains and field, minus the derivative of the electric enthalpy density with respect to the field, which is the electric displacement, equals Psp + 2·x31·et + x33·zs + ep·fld. -/
theorem displacement_from_enthalpy (c11s c13 c33 x31 x33 ep Psp et zs fld : ℝ) (hc11s : 0 < c11s) (hc13 : 0 < c13)
    (hc33 : 0 < c33) (hx31 : 0 < x31) (hx33 : 0 < x33) (hep : 0 < ep) (hPsp : 0 < Psp)
    (het : 0 < et) (hzs : 0 < zs) (hfld : 0 < fld) :
    -deriv (fun fld ↦ c11s * et ^ 2 + 2 * c13 * et * zs + c33 * zs ^ 2 / 2 - (Psp + 2 * x31 * et + x33 * zs) * fld - ep * fld ^ 2 / 2) fld = Psp + 2 * x31 * et + x33 * zs + ep * fld := by
  have hder : HasDerivAt (fun fld ↦ c11s * et ^ 2 + 2 * c13 * et * zs + c33 * zs ^ 2 / 2 - (Psp + 2 * x31 * et + x33 * zs) * fld - ep * fld ^ 2 / 2) _ fld :=
    (((hasDerivAt_id' _).const_mul (Psp + 2 * x31 * et + x33 * zs)).const_sub (c11s * et ^ 2 + 2 * c13 * et * zs + c33 * zs ^ 2 / 2)).fun_sub ((((hasDerivAt_id' _).fun_pow 2).const_mul ep).div_const 2)
  rw [hder.deriv]
  ring

/-- For positive constants, in-plane strain, axial stress and displacement, the derivative of the axial strain with respect to the displacement, at fixed in-plane strain and axial stress, equals d/ε*. Here d = x33/c33 is the axial strain per unit field, and ε* = ep + x33²/c33 is the permittivity of a layer held in the plane but free along c. -/
theorem axial_strain_derivative_wrt_displacement (c13 c33 x31 x33 ep Psp Dsp et Tsp : ℝ) (hc13 : 0 < c13) (hc33 : 0 < c33)
    (hx31 : 0 < x31) (hx33 : 0 < x33) (hep : 0 < ep) (hPsp : 0 < Psp) (hDsp : 0 < Dsp)
    (het : 0 < et) (hTsp : 0 < Tsp) :
    deriv (fun Dsp ↦ (Tsp - 2 * (c13 + x31 * x33 / ep) * et + x33 * (Dsp - Psp) / ep) / (c33 + x33 ^ 2 / ep)) Dsp = x33 / c33 / (ep + x33 ^ 2 / c33) := by
  have hder : HasDerivAt (fun Dsp ↦ (Tsp - 2 * (c13 + x31 * x33 / ep) * et + x33 * (Dsp - Psp) / ep) / (c33 + x33 ^ 2 / ep)) _ Dsp :=
    (((((hasDerivAt_id' _).sub_const Psp).const_mul x33).div_const ep).const_add (Tsp - 2 * (c13 + x31 * x33 / ep) * et)).div_const (c33 + x33 ^ 2 / ep)
  rw [hder.deriv]
  field_simp

end AxialStressDisplacementAndStrainIn
